import Mathlib

/-!
# Free-volume law for photoacid diffusivity during deprotection

A photoacid diffuses at constant temperature through a film of poly(hydroxystyrene) whose tert-butoxycarbonyl groups it removes. The fraction of repeat units deprotected so far is x. The diffusivity is taken as D = A·exp(−B/f), with the reduced free volume f = fo + g·x and with A, B, fo and g positive and independent of x. Here f is the mean free volume per repeat unit divided by the initial film volume per repeat unit, fo is its value before deprotection, and g is its gain on complete deprotection. B is the smallest void volume that lets an acid molecule move, divided by the same initial film volume per repeat unit. The logarithmic diffusivity ratio is L = ln(D(x)/D(0)) = B/fo − B/(fo + g·x) = B·g·x/(fo·(fo + g·x)).
-/

open Real

namespace FreeVolumeLawForPhotoacidDiffusivity

/-- The derivative of the logarithmic diffusivity ratio L with respect to the deprotected fraction x, taken at x = 0, is B·g/fo². -/
theorem initial_slope_of_log_diffusivity_ratio (B fo g : ℝ) (hB : 0 < B) (hfo : 0 < fo) (hg : 0 < g) (hne : fo * (fo + g * 0) ≠ 0) :
    deriv (fun x ↦ B * g * x / (fo * (fo + g * x))) 0 = B * g / fo ^ 2 := by
  have hder : HasDerivAt (fun x ↦ B * g * x / (fo * (fo + g * x))) _ 0 :=
    ((hasDerivAt_id' _).const_mul (B * g)).fun_div ((((hasDerivAt_id' _).const_mul g).const_add fo).const_mul fo) (by positivity)
  rw [hder.deriv]
  field_simp
  ring

/-- For x > 0, the linear form B·g·x/fo² minus the logarithmic diffusivity ratio L equals (B/fo)·r²/(1 + r), where r = g·x/fo is the free volume gained relative to its initial value. -/
theorem linear_form_minus_log_diffusivity_ratio (x B fo g : ℝ) (hx : 0 < x) (hB : 0 < B) (hfo : 0 < fo) (hg : 0 < g) :
    B * g * x / fo ^ 2 - B * g * x / (fo * (fo + g * x)) = B / fo * (g * x / fo) ^ 2 / (1 + g * x / fo) := by
  field_simp
  ring

/-- For x > 0, the deprotected fraction divided by the logarithmic diffusivity ratio, x/L, is linear in x, with intercept fo²/(B·g) and slope fo/B. -/
theorem fraction_over_log_diffusivity_ratio_is_linear (x B fo g : ℝ) (hx : 0 < x) (hB : 0 < B) (hfo : 0 < fo) (hg : 0 < g)
    (hne : B / fo - B / (fo + g * x) ≠ 0) :
    x / (B / fo - B / (fo + g * x)) = fo ^ 2 / (B * g) + fo * x / B := by
  field_simp
  ring

end FreeVolumeLawForPhotoacidDiffusivity
